import Mathlib

/-!
# Field-induced transition and critical point of a ferroelectric

A uniform, stress-free ferroelectric has polarisation P along a fixed axis, with the electric field E along the same axis. Its free energy per volume, apart from a term independent of P, is aP²/2 − BP⁴/4 + kP⁶/6 − EP, with B, k > 0 and a linear in temperature. Two phases coexist where two polarisations share the lowest energy; w is their mean and q their product. W is the energy per volume measured from that shared minimum, and aW, bW and EW are the values of a, B and E at coexistence, written in w, q and k. The scaled quantities at coexistence are u = kw²/B, qu = kq/B, tu = ka/B² and eu = k^(3/2)E/B^(5/2). Pk and ak are the values of P and a at the electric critical point, where the two phases become identical.
-/

open Real

namespace FieldInducedTransitionAndCriticalPoint

/-- The factored energy W, which contains the square of P² − 2wP + q, equals the sixth-degree Landau polynomial with coefficients aW, bW and k and field EW, plus a constant independent of P. -/
theorem coexistence_energy_factored_eq_landau_polynomial (P w q k EW W aW bW : ℝ) (hP : 0 < P) (hw : 0 < w) (hq : 0 < q) (hk : 0 < k)
    (eEW : EW = 8 * k * w ^ 3 * q / 3)
    (eW : W = k / 6 * (P ^ 2 - 2 * w * P + q) ^ 2 * ((P + 2 * w) ^ 2 + q))
    (eaW : aW = k * (q ^ 2 - 4 * w ^ 2 * q / 3 + 16 * w ^ 4 / 3))
    (ebW : bW = k * (16 * w ^ 2 / 3 - 2 * q)) :
    W = aW * P ^ 2 / 2 - bW * P ^ 4 / 4 + k * P ^ 6 / 6 - EW * P + k * q ^ 2 * (4 * w ^ 2 + q) / 6 := by
  subst ebW eaW eW eEW
  ring

/-- The quadratic in u for the scaled temperature coefficient tu equals its expression in u and the scaled product qu of the two polarisations. -/
theorem scaled_temperature_on_transition_line (u qu tu : ℝ) (hu : 0 < u) (equ : qu = 8 * u / 3 - 1 / 2)
    (etu : tu = 1 / 4 - 2 * u + 80 * u ^ 2 / 9) :
    tu = qu ^ 2 - 4 * u * qu / 3 + 16 * u ^ 2 / 3 := by
  subst etu equ
  ring

/-- The scaled transition field eu, given as a function of u alone, equals 8/3 times u^(3/2) times the scaled product qu of the two polarisations. -/
theorem scaled_field_on_transition_line (u eu qu : ℝ) (hu : 0 < u) (eeu : eu = 4 * (√u) ^ 3 * (16 * u - 3) / 9)
    (equ : qu = 8 * u / 3 - 1 / 2) :
    eu = 8 * (√u) ^ 3 * qu / 3 := by
  subst equ eeu
  ring

/-- At zero field and a = 3B²/(16k), the state with polarisation √(3B/(4k)) has the same free energy as the unpolarised state. -/
theorem zero_field_transition_equal_energies (B k : ℝ) (hB : 0 < B) (hk : 0 < k) :
    3 * B ^ 2 / (16 * k) * (√(3 * B / (4 * k))) ^ 2 / 2 - B * (√(3 * B / (4 * k))) ^ 4 / 4 + k * (√(3 * B / (4 * k))) ^ 6 / 6 = 0 := by
  grind

/-- For a = ak and P = Pk, the field aP − BP³ + kP⁵ that makes the free energy stationary equals 6B²/(25k) · √(3B/(10k)). -/
theorem field_at_electric_critical_point (B k Pk ak : ℝ) (hB : 0 < B) (hk : 0 < k) (ePk : Pk = √(3 * B / (10 * k)))
    (eak : ak = 9 * B ^ 2 / (20 * k)) :
    ak * Pk - B * Pk ^ 3 + k * Pk ^ 5 = 6 * B ^ 2 / (25 * k) * √(3 * B / (10 * k)) := by
  subst eak ePk
  grind

end FieldInducedTransitionAndCriticalPoint
